import Mathlib

/-!
# Algebra of the magnetization jump in an Fe(001) film on GaAs

An Fe(001) film on GaAs is modelled as one in-plane domain with magnetization M_s, fourfold anisotropy K₁ and uniaxial anisotropy K_u (easy axis [110]), with k = K_u/K₁ = 0.40. A field B is swept quasi-statically from positive to negative values along [110] (a = 1 + k) or [−110] (a = 1 − k). The motion is overdamped, without thermal activation.

The variable q is the component of the unit magnetization along the sweep axis. The energy per volume divided by 2K₁ is e = constant + q⁴/2 − aq²/2 − ηq, where η = M_sB/(2K₁). The variable w is the value √(a/6) of q at which the occupied minimum disappears. At this switching field, a = 6w² and η = −4w³. The magnetization jumps from q = w to q = −2w, and e drops by (3w)⁴/6. These relations are taken as given.
-/

open Real

namespace AlgebraOfTheMagnetizationJumpIn

/-- At the switching field, the slope of the reduced energy, de/dq = 2q³ − 6w²q + 4w³, factorizes as 2(q − w)²(q + 2w). -/
theorem energy_slope_at_switching_field_factorizes (q w : ℝ) (hw : 0 < w) :
    2 * q ^ 3 - 6 * w ^ 2 * q + 4 * w ^ 3 = 2 * (q - w) ^ 2 * (q + 2 * w) := by
  ring

/-- The expression 2(3w)⁴/6 for the energy released per volume in the jump, in units of K₁, equals (3/4)a² with a = 6w². -/
theorem released_energy_in_terms_of_anisotropy_parameter (w : ℝ) (hw : 0 < w) :
    2 * (3 * w) ^ 4 / 6 = 3 * (6 * w ^ 2) ^ 2 / 4 := by
  ring

end AlgebraOfTheMagnetizationJumpIn
